import Mathlib

/-!
# Field-plate oxide profile for a uniform axial field in a depleted mesa

A fully depleted n-type semiconductor mesa of width w lies between two field plates at zero potential, separated from it by charge-free oxide. Position x is measured across the mesa from its axis, y along it from the body junction. The permittivities of semiconductor and oxide are es and eo, and rho is the mesa's uniform charge density.

For a local oxide thickness t, the mesa potential is taken as b·(2λ² − x²), with λ² = (w/2)·(es·t/eo + w/4) and b the coefficient of −x². The plateau potential is rho·λ²/es.

El is the desired constant slope of the axis potential with respect to y, and tprof is the oxide thickness at y designed for it. The trial potentials for this design are El·y − rho·x²/(2·es) in the mesa and El·y − rho·w²/(8·es) − (rho·w/(2·eo))·(x − w/2) in the oxide.
-/

open Real

namespace FieldPlateOxideProfileForA

/-- For the parabolic mesa potential, the outward displacement on the semiconductor side of the wall x = w/2 equals eo times the wall potential divided by the oxide thickness t. -/
theorem parabolic_potential_satisfies_wall_displacement_balance (w t es eo b : ℝ) (hw : 0 < w) (ht : 0 < t) (hes : 0 < es) (heo : 0 < eo) (hb : 0 < b) :
    (-es) * deriv (fun x ↦ b * (2 * (w / 2 * (es * t / eo + w / 4)) - x ^ 2)) (w / 2) = eo * (b * (2 * (w / 2 * (es * t / eo + w / 4)) - (w / 2) ^ 2)) / t := by
  have hder : HasDerivAt (fun x ↦ b * (2 * (w / 2 * (es * t / eo + w / 4)) - x ^ 2)) _ (w / 2) :=
    (((hasDerivAt_id' _).fun_pow 2).const_sub (2 * (w / 2 * (es * t / eo + w / 4)))).const_mul b
  rw [hder.deriv]
  field_simp
  ring

/-- With the oxide thickness tprof, the plateau potential at y equals the desired axis potential El·y. -/
theorem plateau_potential_eq_linear_potential_for_tprof (y w es eo rho El tprof : ℝ) (hy : 0 < y) (hw : 0 < w) (hes : 0 < es) (heo : 0 < eo)
    (hrho : 0 < rho) (hEl : 0 < El)
    (etprof : tprof = eo / es * (2 * es * El * y / (rho * w) - w / 4)) :
    rho * (w / 2 * (es * tprof / eo + w / 4)) / es = El * y := by
  subst etprof
  field_simp
  ring

/-- The trial potentials in the mesa and in the oxide have the same value at the wall x = w/2. -/
theorem trial_potentials_agree_at_wall (y w es eo rho El : ℝ) (hy : 0 < y) (hw : 0 < w) (hes : 0 < es) (heo : 0 < eo)
    (hrho : 0 < rho) (hEl : 0 < El) :
    El * y - rho * (w / 2) ^ 2 / (2 * es) = El * y - rho * w ^ 2 / (8 * es) - rho * w / (2 * eo) * (w / 2 - w / 2) := by
  ring

/-- For the trial potentials, es times the x-derivative of the mesa potential at the wall equals eo times the x-derivative of the oxide potential at any positive x. -/
theorem wall_displacement_eq_oxide_displacement (x y w es eo rho El : ℝ) (hx : 0 < x) (hy : 0 < y) (hw : 0 < w) (hes : 0 < es)
    (heo : 0 < eo) (hrho : 0 < rho) (hEl : 0 < El) :
    es * deriv (fun x ↦ El * y - rho * x ^ 2 / (2 * es)) (w / 2) = eo * deriv (fun x ↦ El * y - rho * w ^ 2 / (8 * es) - rho * w / (2 * eo) * (x - w / 2)) x := by
  have hder1 : HasDerivAt (fun x ↦ El * y - rho * x ^ 2 / (2 * es)) _ (w / 2) :=
    ((((hasDerivAt_id' _).fun_pow 2).const_mul rho).div_const (2 * es)).const_sub (El * y)
  have hder2 : HasDerivAt (fun x ↦ El * y - rho * w ^ 2 / (8 * es) - rho * w / (2 * eo) * (x - w / 2)) _ x :=
    (((hasDerivAt_id' _).sub_const (w / 2)).const_mul (rho * w / (2 * eo))).const_sub (El * y - rho * w ^ 2 / (8 * es))
  rw [hder1.deriv, hder2.deriv]
  field_simp
  ring

/-- The trial potential in the oxide is zero at the distance tprof from the wall, measured along x. -/
theorem oxide_potential_zero_at_tprof (y w es eo rho El tprof : ℝ) (hy : 0 < y) (hw : 0 < w) (hes : 0 < es) (heo : 0 < eo)
    (hrho : 0 < rho) (hEl : 0 < El)
    (etprof : tprof = eo / es * (2 * es * El * y / (rho * w) - w / 4)) :
    El * y - rho * w ^ 2 / (8 * es) - rho * w / (2 * eo) * (w / 2 + tprof - w / 2) = 0 := by
  subst etprof
  field_simp
  ring

end FieldPlateOxideProfileForA
